import Mathlib

/-!
# Elastic strain from grain growth in a film attached to a substrate

A substrate fixes the length L of an initially stress-free film. Its grains, modelled as squares in the plane, grow from size a to size b, so the number of grain boundaries along L changes from L/a to L/b. Each boundary adds a constant excess width w to the stress-free length, and the total length of crystal is conserved. After growth the stress-free length is therefore L_f = L − wL/a + wL/b. Held at length L, the film has the in-plane elastic strain L/L_f − 1, positive in tension. A wrong attempt, arguing that larger grains need more room, takes instead L_f = L + w(L/a − L/b). The lengths L, a and b are positive. Derivatives are taken with respect to w at w = 0 and give the coefficient of w in the strain to first order.
-/

open Real

namespace ElasticStrainFromGrainGrowthIn

/-- With the wrongly assumed stress-free length L + w(L/a − L/b), the derivative of the strain with respect to the excess width w at w = 0 is −(1/a − 1/b). -/
theorem wrong_attempt_first_order_strain_coefficient (L a b : ℝ) (hL : 0 < L) (ha : 0 < a) (hb : 0 < b) (hne : L + 0 * (L / a - L / b) ≠ 0) :
    deriv (fun w ↦ L / (L + w * (L / a - L / b)) - 1) 0 = -(1 / a - 1 / b) := by
  have hder : HasDerivAt (fun w ↦ L / (L + w * (L / a - L / b)) - 1) _ 0 :=
    ((hasDerivAt_const _ L).fun_div (((hasDerivAt_id' _).mul_const (L / a - L / b)).const_add L) (by positivity)).sub_const 1
  rw [hder.deriv]
  field_simp
  ring

/-- With the stress-free length L − wL/a + wL/b that conserves the crystal, the derivative of the strain with respect to the excess width w at w = 0 is 1/a − 1/b. -/
theorem grain_growth_first_order_strain_coefficient (L a b : ℝ) (hL : 0 < L) (ha : 0 < a) (hb : 0 < b) (hne : L - 0 * L / a + 0 * L / b ≠ 0) :
    deriv (fun w ↦ L / (L - w * L / a + w * L / b) - 1) 0 = 1 / a - 1 / b := by
  have hder : HasDerivAt (fun w ↦ L / (L - w * L / a + w * L / b) - 1) _ 0 :=
    ((hasDerivAt_const _ L).fun_div (((((hasDerivAt_id' _).mul_const L).div_const a).const_sub L).fun_add (((hasDerivAt_id' _).mul_const L).div_const b)) (by positivity)).sub_const 1
  rw [hder.deriv]
  field_simp
  ring

end ElasticStrainFromGrainGrowthIn
